import Mathlib

/-!
# Wafer curvature from the misalignment of bonded marks

Two initially flat wafers with identical design patterns are bonded while curved. The upper wafer has thickness a, the lower one b. k is the curvature of their interface, positive when the centre of curvature lies below the pair. Each midplane keeps its length along every radius, normals stay straight and normal, and thicknesses stay fixed. Misalignment is the position of the lower mark minus that of the upper one, along a diameter with its origin at the wafer centre.

In the first theorem, x is the design distance of a mark from the centre, and the lower and upper marks sit at x/(1 − k·b/2) and x/(1 + k·a/2) along the interface. The other two use the linear model: the misalignment at position s is y1 + k·((a + b)/2)·s, where y1 is a rigid shift of the lower wafer relative to the upper one. There the marks lie at s = 2x and s = −2x.
-/

open Real

namespace WaferCurvatureFromTheMisalignmentOf

/-- The derivative of the misalignment with respect to the interface curvature, taken at zero curvature, is the design distance of the mark times the mean thickness of the two wafers. -/
theorem deriv_misalignment_at_zero_curvature (x a b : ℝ) (hx : 0 < x) (ha : 0 < a) (hb : 0 < b) (hne : 1 - 0 * b / 2 ≠ 0)
    (hne1 : 1 + 0 * a / 2 ≠ 0) :
    deriv (fun k ↦ x / (1 - k * b / 2) - x / (1 + k * a / 2)) 0 = x * (a + b) / 2 := by
  have hder : HasDerivAt (fun k ↦ x / (1 - k * b / 2) - x / (1 + k * a / 2)) _ 0 :=
    ((hasDerivAt_const _ x).fun_div ((((hasDerivAt_id' _).mul_const b).div_const 2).const_sub 1) (by positivity)).fun_sub ((hasDerivAt_const _ x).fun_div ((((hasDerivAt_id' _).mul_const a).div_const 2).const_add 1) (by positivity))
  rw [hder.deriv]
  ring

/-- In the linear model, dividing the misalignment at 2x by 2x and by the mean wafer thickness gives the curvature k plus the shift term y1/(2x·(a + b)/2). -/
theorem one_mark_curvature_estimate_at_positive_position (x a b k y1 : ℝ) (hx : 0 < x) (ha : 0 < a) (hb : 0 < b) (hk : 0 < k) :
    (y1 + k * ((a + b) / 2) * (2 * x)) / (2 * x * ((a + b) / 2)) = k + y1 / (2 * x * ((a + b) / 2)) := by
  field_simp
  ring

/-- In the linear model, dividing the misalignment at −2x by −2x and by the mean wafer thickness gives the curvature k minus the shift term y1/(2x·(a + b)/2). -/
theorem one_mark_curvature_estimate_at_negative_position (x a b k y1 : ℝ) (hx : 0 < x) (ha : 0 < a) (hb : 0 < b) (hk : 0 < k)
    (hne : (-2) * x * ((a + b) / 2) ≠ 0) :
    (y1 + k * ((a + b) / 2) * ((-2) * x)) / ((-2) * x * ((a + b) / 2)) = k - y1 / (2 * x * ((a + b) / 2)) := by
  field_simp
  ring

end WaferCurvatureFromTheMisalignmentOf
